# In the three-state double-dot model, exchange is even in detuning and smallest at zero

A simulation of an exchange gate between two electron spins in a double quantum dot can be written in terms of an exchange splitting $J$, computed from a detuning $e$ and a tunnelling amplitude $t$. One candidate for the detuning at which to hold a pulse is a point where $J$ is stationary in $e$. If the singlets are described by three states, both $J$ and such a point can be found from the lowest eigenvalue $E(e)$ of

$$
H(e)=\begin{pmatrix}0&a&a\\ a&U+e&0\\ a&0&U-e\end{pmatrix},\qquad a=\sqrt2\,t .
$$

The basis is the singlet with one electron in each dot, followed by the two doubly occupied singlets. The charging energy $U$ is the cost of putting both electrons in one dot. The triplet with one electron in each dot sits at energy zero, so the exchange is $J(e)=-E(e)$.

For $U,t>0$ and all real $e$,

$$
J(-e)=J(e),\qquad J(0)=\frac{\sqrt{U^2+16t^2}-U}{2},\qquad J(0)\le J(e)\le J(0)+\frac{e^2}{U}.
$$

Moreover, $J$ grows strictly with $|e|$, so $e=0$ is its only minimum, and $J'(0)=0$.

## Holding a pulse at zero detuning

Within this three-state model, a code that holds its pulse at $e=0$ can take $J(0)$ from the closed form without diagonalising anything. The same formula checks a numerical diagonaliser: $U=3$, $t=1$ must give $J(0)=1$, whereas the perturbative estimate $4t^2/U$ gives $4/3$.

The upper bound also limits the error of a simplification. If the detuning fluctuates within $|e|\le\delta$ and the code keeps $J$ frozen at $J(0)$, it underestimates the splitting by at most $\delta^2/U$. There is no error linear in $\delta$. When $t$ and $\delta$ are both much smaller than $U$, the bound is far from sharp: the largest error is then about $4t^2\delta^2/U^3$.

## From the secular cubic to the exchange

Expanding the determinant gives $\det(H(e)-x)=-p_e(x)$ with

$$
p_e(x)=x\big((x-U)^2-e^2\big)-4t^2(x-U).
$$

The levels are the zeros of $p_e$. Since $e$ enters only through $e^2$, the levels at $e$ and $-e$ coincide, and $J$ is even.

**A level below every positive value.** Let $M=e^2+4t^2+1$ and take $x\le -M$. Put $s=-x$ and $w=U-x$, so that $w>s\ge M\ge1$. Then

$$
sw^2\ge sw(e^2+4t^2+1)\ge se^2+4t^2w+sw>se^2+4t^2w ,
$$

which says $p_e(x)<0$. The cubic is therefore negative far to the left. Wherever $p_e(x)>0$, it must vanish somewhere below $x$, so there is a level below $x$.

**The exchange is positive.** Since $p_e(0)=4t^2U>0$, there is a negative level. The lowest one is $-J(e)$, with $J(e)>0$.

**Strict growth.** Let $|e'|>|e|$. Because $p_e(-J(e))=0$,

$$
p_{e'}(-J(e))=J(e)\,(e'^2-e^2)>0 .
$$

Hence $H(e')$ has a level below $-J(e)$, and $J(e')>J(e)$.

**The value at zero.** At $e=0$ the cubic factors as $p_0(x)=(x-U)\big(x(x-U)-4t^2\big)$. Write $K=J(0)$. At $x=-K$ the first factor is $-(K+U)\ne0$, so $K(K+U)=4t^2$. Therefore $(2K+U)^2=U^2+16t^2$, and the positive root gives the closed form.

**The quadratic bound.** Write $J=J(e)$. The equation $p_e(-J)=0$ reads $J(J+U)^2-4t^2(J+U)=Je^2$. Substituting $4t^2=K(K+U)$ gives

$$
(J+U)(J-K)(J+K+U)=Je^2 .
$$

Since $J/(J+U)\le1$, we get $(J-K)(J+K+U)\le e^2$. Since $J\ge K>0$, the left side is at least $(J-K)U$, so $J-K\le e^2/U$. Dividing by $|e|$ and letting $e\to0$ gives $J'(0)=0$.

## Singlet levels and exchange in Lean

```lean
import Mathlib

open Matrix

namespace DoubleDotSweetSpot

noncomputable section

/-- The singlet Hamiltonian of a double dot with charging energy `U`, tunnelling `t` and
detuning `e`, in the basis of the (1,1) singlet and the two doubly occupied singlets. -/
def singletH (U t e : ℝ) : Matrix (Fin 3) (Fin 3) ℝ :=
  !![0, √2 * t, √2 * t; √2 * t, U + e, 0; √2 * t, 0, U - e]

/-- The singlet energy levels: the eigenvalues of the singlet Hamiltonian. -/
def levels (U t e : ℝ) : Set ℝ :=
  {E | ∃ v : Fin 3 → ℝ, v ≠ 0 ∧ singletH U t e *ᵥ v = E • v}

/-- The exchange splitting: the triplet energy, set to zero, minus the infimum of the
singlet levels. -/
def exchange (U t e : ℝ) : ℝ := -sInf (levels U t e)

/-- The secular cubic of the singlet Hamiltonian. -/
def secular (U t e x : ℝ) : ℝ := x * ((x - U) ^ 2 - e ^ 2) - 4 * t ^ 2 * (x - U)

/-- The singlet levels are exactly the zeros of the secular cubic. -/
theorem mem_levels_iff (U t e E : ℝ) : E ∈ levels U t e ↔ secular U t e E = 0 := by
  have h2 : √2 ^ 2 = (2 : ℝ) := Real.sq_sqrt (by norm_num)
  have hdet : (singletH U t e - E • (1 : Matrix (Fin 3) (Fin 3) ℝ)).det
      = -secular U t e E := by
    rw [Matrix.det_fin_three]
    simp [singletH, secular]
    linear_combination (-2 * t ^ 2 * (U - E)) * h2
  have key : ∀ v : Fin 3 → ℝ, singletH U t e *ᵥ v = E • v ↔
      (singletH U t e - E • (1 : Matrix (Fin 3) (Fin 3) ℝ)) *ᵥ v = 0 := by
    intro v
    rw [Matrix.sub_mulVec, Matrix.smul_mulVec, Matrix.one_mulVec, sub_eq_zero]
  change (∃ v : Fin 3 → ℝ, v ≠ 0 ∧ singletH U t e *ᵥ v = E • v) ↔ _
  simp only [key]
  rw [Matrix.exists_mulVec_eq_zero_iff, hdet, neg_eq_zero]

/-- For `U > 0` the secular cubic is negative at all energies below `-(e² + 4t² + 1)`. -/
theorem secular_neg {U t e z : ℝ} (hU : 0 < U) (hz : z ≤ -(e ^ 2 + 4 * t ^ 2 + 1)) :
    secular U t e z < 0 := by
  have he := sq_nonneg e
  have ht := sq_nonneg t
  have h1 : 0 ≤ (-z) * (U - z) * ((U - z) - (e ^ 2 + 4 * t ^ 2 + 1)) :=
    mul_nonneg (mul_nonneg (by linarith) (by linarith)) (by linarith)
  have h2 : 0 ≤ e ^ 2 * (-z) * ((U - z) - 1) :=
    mul_nonneg (mul_nonneg he (by linarith)) (by linarith)
  have h3 : 0 ≤ t ^ 2 * (U - z) * ((-z) - 1) :=
    mul_nonneg (mul_nonneg ht (by linarith)) (by linarith)
  have h4 : 0 < (-z) * (U - z) := mul_pos (by linarith) (by linarith)
  unfold secular
  nlinarith [h1, h2, h3, h4]

/-- For `U > 0`, wherever the secular cubic is positive there is a singlet level at lower
energy. -/
theorem exists_level_below {U t e x : ℝ} (hU : 0 < U) (hx : 0 < secular U t e x) :
    ∃ y ∈ levels U t e, y < x := by
  have hlow := secular_neg (t := t) (e := e) hU
    (min_le_right x (-(e ^ 2 + 4 * t ^ 2 + 1)))
  have hc : Continuous (secular U t e) := by
    unfold secular
    fun_prop
  -- the cubic changes sign, so it vanishes in between
  obtain ⟨y, hy, hy0⟩ := intermediate_value_Icc
    (min_le_left x (-(e ^ 2 + 4 * t ^ 2 + 1))) hc.continuousOn ⟨hlow.le, hx.le⟩
  refine ⟨y, (mem_levels_iff U t e y).2 hy0, lt_of_le_of_ne hy.2 ?_⟩
  rintro rfl
  exact hx.ne' hy0

/-- For `U, t > 0` the exchange is positive, and minus the exchange is the lowest eigenvalue
of the singlet Hamiltonian. -/
theorem exchange_isLeast {U t : ℝ} (hU : 0 < U) (ht : 0 < t) (e : ℝ) :
    0 < exchange U t e ∧ IsLeast (levels U t e) (-exchange U t e) := by
  have h0 : 0 < secular U t e 0 := by
    have h : 0 < 4 * t ^ 2 * U := by positivity
    unfold secular
    linarith
  obtain ⟨y, hy, hy0⟩ := exists_level_below hU h0
  have hb : BddBelow (levels U t e) := by
    refine ⟨-(e ^ 2 + 4 * t ^ 2 + 1), fun z hz => ?_⟩
    by_contra hlt
    exact (secular_neg hU (not_le.1 hlt).le).ne ((mem_levels_iff U t e z).1 hz)
  have hcl : IsClosed (levels U t e) := by
    have hs : levels U t e = {x | secular U t e x = 0} :=
      Set.ext fun x => mem_levels_iff U t e x
    rw [hs]
    refine isClosed_eq ?_ continuous_const
    unfold secular
    fun_prop
  have hle := csInf_le hb hy
  unfold exchange
  rw [neg_neg]
  exact ⟨by linarith, hcl.csInf_mem ⟨y, hy⟩ hb, fun z hz => csInf_le hb hz⟩

/-- For `U, t > 0` the exchange grows strictly with the magnitude of the detuning. -/
theorem exchange_lt_of_abs_lt {U t e e' : ℝ} (hU : 0 < U) (ht : 0 < t) (h : |e| < |e'|) :
    exchange U t e < exchange U t e' := by
  obtain ⟨hJ, hmem, -⟩ := exchange_isLeast hU ht e
  have hs := (mem_levels_iff _ _ _ _).1 hmem
  have hpos : 0 < exchange U t e * (e' ^ 2 - e ^ 2) :=
    mul_pos hJ (sub_pos.2 (sq_lt_sq.2 h))
  -- at the old lowest level the new secular cubic is positive
  have hnew : 0 < secular U t e' (-exchange U t e) := by
    unfold secular at hs ⊢
    linarith
  obtain ⟨y, hy, hlt⟩ := exists_level_below hU hnew
  have hle := (exchange_isLeast hU ht e').2.2 hy
  linarith

/-- For `U, t > 0` the exchange `J` at zero detuning satisfies `J (J + U) = 4t²`. -/
theorem exchange_zero_relation {U t : ℝ} (hU : 0 < U) (ht : 0 < t) :
    exchange U t 0 * (exchange U t 0 + U) = 4 * t ^ 2 := by
  obtain ⟨hJ, hmem, -⟩ := exchange_isLeast hU ht 0
  have hs := (mem_levels_iff _ _ _ _).1 hmem
  unfold secular at hs
  have hne : exchange U t 0 + U ≠ 0 := by linarith
  apply mul_left_cancel₀ hne
  linear_combination -hs

/-- For `U, t > 0` the exchange is even in the detuning, has its only minimum at zero
detuning, and equals `(√(U² + 16t²) - U) / 2` there. -/
theorem exchange_symmetric_minimum {U t : ℝ} (hU : 0 < U) (ht : 0 < t) :
    (∀ e, exchange U t (-e) = exchange U t e) ∧
    (∀ e, e ≠ 0 → exchange U t 0 < exchange U t e) ∧
    exchange U t 0 = (√(U ^ 2 + 16 * t ^ 2) - U) / 2 := by
  refine ⟨fun e => ?_, fun e he => ?_, ?_⟩
  · -- the secular cubic contains the detuning only through its square
    have hl : levels U t (-e) = levels U t e := by
      ext x
      rw [mem_levels_iff, mem_levels_iff]
      unfold secular
      rw [neg_sq]
    unfold exchange
    rw [hl]
  · exact exchange_lt_of_abs_lt hU ht (by rw [abs_zero]; exact abs_pos.2 he)
  · have hJ := (exchange_isLeast hU ht 0).1
    have hsq : U ^ 2 + 16 * t ^ 2 = (2 * exchange U t 0 + U) ^ 2 := by
      linear_combination -4 * exchange_zero_relation hU ht
    rw [hsq, Real.sqrt_sq (by linarith)]
    ring

/-- For `U, t > 0` a detuning `e` raises the exchange above its value at zero detuning by at
most `e² / U`. -/
theorem exchange_quadratic_bound {U t : ℝ} (hU : 0 < U) (ht : 0 < t) (e : ℝ) :
    exchange U t 0 ≤ exchange U t e ∧ exchange U t e ≤ exchange U t 0 + e ^ 2 / U := by
  have hmin : exchange U t 0 ≤ exchange U t e := by
    rcases eq_or_ne e 0 with rfl | he
    · exact le_rfl
    · exact ((exchange_symmetric_minimum hU ht).2.1 e he).le
  refine ⟨hmin, ?_⟩
  have h0 := exchange_zero_relation hU ht
  have hJ0 := (exchange_isLeast hU ht 0).1
  obtain ⟨hJ, hmem, -⟩ := exchange_isLeast hU ht e
  have hs := (mem_levels_iff _ _ _ _).1 hmem
  unfold secular at hs
  generalize exchange U t e = J at *
  generalize exchange U t 0 = K at *
  -- the secular equation, with the zero-detuning relation subtracted
  have heq : (J + U) * ((J - K) * (J + K + U)) = J * e ^ 2 := by
    linear_combination -hs - (J + U) * h0
  have hle : (J - K) * (J + K + U) ≤ e ^ 2 := by
    refine le_of_mul_le_mul_left ?_ (add_pos hJ hU)
    rw [heq]
    nlinarith [mul_nonneg hU.le (sq_nonneg e)]
  have hfin : (J - K) * U ≤ e ^ 2 := by
    nlinarith [mul_nonneg (sub_nonneg.2 hmin) (add_pos hJ hJ0).le]
  have hdiv := (le_div_iff₀ hU).2 hfin
  linarith

/-- For `U, t > 0` the derivative of the exchange with respect to detuning vanishes at zero
detuning. -/
theorem exchange_hasDerivAt_zero {U t : ℝ} (hU : 0 < U) (ht : 0 < t) :
    HasDerivAt (exchange U t) 0 0 := by
  rw [hasDerivAt_iff_isLittleO_nhds_zero]
  simp only [zero_add, smul_zero, sub_zero]
  have hO : (fun h : ℝ => exchange U t h - exchange U t 0) =O[nhds 0]
      (fun h : ℝ => h ^ 2) := by
    refine Asymptotics.IsBigO.of_bound (1 / U) (Filter.Eventually.of_forall fun h => ?_)
    obtain ⟨h1, h2⟩ := exchange_quadratic_bound hU ht h
    rw [Real.norm_of_nonneg (sub_nonneg.2 h1), Real.norm_of_nonneg (sq_nonneg h),
      one_div_mul_eq_div]
    linarith
  exact hO.trans_isLittleO (Asymptotics.isLittleO_pow_id one_lt_two)

end

end DoubleDotSweetSpot
```

```lean
#print axioms DoubleDotSweetSpot.exchange_hasDerivAt_zero
```

```
'DoubleDotSweetSpot.exchange_hasDerivAt_zero' depends on axioms: [propext, Classical.choice, Quot.sound]
```

## What the theorems say about the model

`singletH U t e` is the matrix above, and `levels U t e` is the set of real $E$ for which $Hv=Ev$ has a nonzero real solution $v$. The matrix is real and symmetric, so real vectors suffice. `exchange U t e` is minus the infimum of that set. An infimum need not be a level, and Lean's `sInf` returns 0 for an empty set; `exchange_isLeast` settles both points by showing that `-exchange U t e` is an attained lowest eigenvalue.

`exchange_symmetric_minimum` contains the evenness, the strict minimum and the closed form. `exchange_lt_of_abs_lt` gives the growth with $|e|$, and `exchange_quadratic_bound` the two-sided estimate. In `HasDerivAt (exchange U t) 0 0`, the first zero is the derivative and the second is the detuning at which it is taken.

The hypothesis $U>0$ expresses repulsion between two electrons in the same dot. The sign of $t$ is a convention, because only $t^2$ enters the cubic, but uniqueness of the minimum needs $t\ne0$: without tunnelling, the exchange vanishes for all $|e|\le U$.

The matrix is an input and is not derived from a microscopic Hamiltonian. It assumes one orbital per dot, equal charging energies and a tunnelling amplitude independent of detuning. It leaves out direct exchange between the dots, doubly occupied triplets, magnetic field gradients and spin-orbit coupling. The vanishing derivative concerns detuning alone and gives no protection against noise in $t$. The theorems describe static energies of real matrices, so neither the rounding error of a diagonaliser nor the adiabaticity of a pulse is addressed.

## A sign change in place of a root formula

The Lean proof follows the derivation closely. `mem_levels_iff` computes the determinant and uses `Matrix.exists_mulVec_eq_zero_iff`: a matrix annihilates a nonzero vector exactly when its determinant is zero. `secular_neg` supplies the estimate far to the left; its facts `h1` to `h4` are the products behind the inequality chain for $sw^2$, and `nlinarith` combines them. For the lowest level, `exchange_isLeast` uses the fact that the zero set of a continuous function is closed, so a nonempty zero set that is bounded below contains its infimum.

The central device is `intermediate_value_Icc`, used in `exists_level_below`. For a function continuous on an interval $[b,x]$, it states that every value between $f(b)$ and $f(x)$ is taken there. The left end is chosen as the minimum of $x$ and $-M$. This makes the interval correctly ordered and places $b$ where the cubic is negative, with no case distinction. The zero found lies at or below $x$, and it differs from $x$ because the cubic is positive there. This lemma gives both the negative level and the strict growth, so the three roots never have to be written down or sorted.

The remaining algebra is short. `linear_combination` checks the factored relation at $e=0$ and the subtracted secular equation `heq`. The derivative follows because a function bounded by a multiple of $h^2$ is negligible compared with $h$.

## Defining the exchange by a Rayleigh quotient

The lowest energy could also have been defined as the minimum of $v\cdot H(e)v$ over real unit vectors $v$. Evenness would then come from swapping the last two components of $v$. For fixed $v$ the expression is affine in $e$, so its minimum is concave and $J$ is convex; an even convex function has a minimum at zero. That route needs no cubic to locate the minimum, but uniqueness would take a further argument, and the closed form would still require the eigenvalue problem at $e=0$. The definition by eigenvectors matches what a diagonaliser returns and leads directly to the secular equation, from which the quadratic bound is obtained.
